import Mathlib

/-!
# Coulomb correction to bremsstrahlung: spectral weights and screening

An electron (mass m, energy E) radiates a photon of energy yE in the nuclear potential −(Zα/r)·exp(−r/R), with ħ=c=1, E≫m, (1−y)E≫m and mR≫1. The eikonal spectrum compares phases at impact parameters b and b′, a transverse distance rho apart. Well inside R, their difference is 2Zα·ln(b′/b), and t=|ln(b′/b)| is constant on two circles of radius rho/(2·sinh t).

The Coulomb correction weights the Bessel moments ∫₀^∞v³K₀²(v)dv=1/3 and ∫₀^∞v³K₁²(v)dv=2/3, taken as given, by y² and 1+(1−y)². For pair creation, where x is one lepton's fraction of the photon energy, the weights are 1 and x²+(1−x)². The Born bremsstrahlung spectrum contains ln(mR) with weights 1+(1−y)² and −(2/3)(1−y).

The screening parameter is u=m²R/(2E). For u≪1, D₀(u)=(π/2)·u·(ln(1/u)+1/6) is the leading incomplete-screening term subtracted from the logarithm in the integrated spectrum.
-/

open Real

namespace CoulombCorrectionToBremsstrahlungSpectralWeights

/-- For positive t and rho, the area of the two circles of radius rho/(2 sinh t) decreases with t at the combined rate π·rho²·cosh t / sinh³ t. -/
theorem area_per_unit_log_distance_ratio (t rho : ℝ) (ht : 0 < t) (hrho : 0 < rho) :
    (-2) * deriv (fun t ↦ π * (rho / (2 * sinh t)) ^ 2) t = π * rho ^ 2 * cosh t / (sinh t) ^ 3 := by
  have hder : HasDerivAt (fun t ↦ π * (rho / (2 * sinh t)) ^ 2) _ t :=
    (((hasDerivAt_const _ rho).fun_div ((hasDerivAt_id' _).sinh.const_mul 2) (by positivity)).fun_pow 2).const_mul π
  rw [hder.deriv]
  ring

/-- The moments 1/3 and 2/3, weighted by y² and 1 + (1−y)², add up to 4/3 − 4y/3 + y², the spectral weight of the Coulomb correction to bremsstrahlung. -/
theorem bessel_moments_combine_to_bremsstrahlung_weight (y : ℝ) (hy : 0 < y) :
    y ^ 2 / 3 + 2 * (1 + (1 - y) ^ 2) / 3 = 4 / 3 - 4 * y / 3 + y ^ 2 := by
  ring

/-- The two coefficients of ln(mR) in the Born spectrum, 1 + (1−y)² and −(2/3)(1−y), add up to the same weight 4/3 − 4y/3 + y². -/
theorem born_logarithm_coefficient_eq_bremsstrahlung_weight (y : ℝ) (hy : 0 < y) :
    1 + (1 - y) ^ 2 - 2 * (1 - y) / 3 = 4 / 3 - 4 * y / 3 + y ^ 2 := by
  ring

/-- For u > 0, the derivative of the leading incomplete-screening term D₀ with respect to the screening parameter u is (π/2)(ln(1/u) − 5/6). -/
theorem deriv_leading_incomplete_screening_term (u : ℝ) (hu : 0 < u) :
    deriv (fun u ↦ π / 2 * u * (log (1 / u) + 1 / 6)) u = π / 2 * (log (1 / u) - 5 / 6) := by
  have hder : HasDerivAt (fun u ↦ π / 2 * u * (log (1 / u) + 1 / 6)) _ u :=
    ((hasDerivAt_id' _).const_mul (π / 2)).fun_mul ((((hasDerivAt_const _ 1).fun_div (hasDerivAt_id' _) (by positivity)).log (by positivity)).add_const (1 / 6))
  rw [hder.deriv]
  field_simp
  ring

/-- The moments 1/3 and 2/3, weighted by 1 and x² + (1−x)², add up to 1 − (4/3)x(1−x), the spectral weight of the Coulomb correction to pair creation. -/
theorem bessel_moments_combine_to_pair_creation_weight (x : ℝ) (hx : 0 < x) :
    1 / 3 + 2 * (x ^ 2 + (1 - x) ^ 2) / 3 = 1 - 4 * x * (1 - x) / 3 := by
  ring

end CoulombCorrectionToBremsstrahlungSpectralWeights
